import Mathlib

/-!
# Elastic energy of a misfitting sphere in a matrix

An elastic sphere with bulk modulus Ks sits in a slightly smaller spherical hole in an infinite, isotropic, linear elastic matrix with bulk modulus Km and shear modulus Gm. The matrix is stress-free before insertion. Sphere and matrix are joined at their common surface, and the displacement vanishes far away.

The stress-free radius of the hole is r, and ep is the stress-free radius of the sphere minus r, divided by r, with ep ≪ 1. On joining, the hole radius grows by the fraction asym and the sphere radius shrinks by the fraction bsym, both to first order in ep. Esym is the elastic energy stored in sphere and matrix together, to second order in ep.

In the matrix, x is the distance from the sphere's centre and C1/x² the outward radial displacement. Tensile stress is positive.
-/

open Real

namespace ElasticEnergyOfAMisfittingSphere

/-- For the radial displacement C1/x², the radial stress in the matrix given by Hooke's law equals −4·Gm·C1/x³. The bulk modulus Km of the matrix drops out. -/
theorem matrix_radial_stress_of_inverse_square_displacement (x C1 Gm Km : ℝ) (hx : 0 < x) (hC1 : 0 < C1) (hGm : 0 < Gm) (hKm : 0 < Km) :
    (Km + 4 * Gm / 3) * deriv (fun x ↦ C1 / x ^ 2) x + 2 * (Km - 2 * Gm / 3) * C1 / x ^ 3 = (-4) * Gm * C1 / x ^ 3 := by
  have hder : HasDerivAt (fun x ↦ C1 / x ^ 2) _ x :=
    (hasDerivAt_const _ C1).fun_div ((hasDerivAt_id' _).fun_pow 2) (by positivity)
  rw [hder.deriv]
  field_simp
  ring

/-- The fractional expansion of the hole and the fractional contraction of the sphere add up to the misfit ep. -/
theorem hole_expansion_add_sphere_contraction_eq_misfit (Ks Gm ep asym bsym : ℝ) (hKs : 0 < Ks) (hGm : 0 < Gm) (hep : 0 < ep)
    (easym : asym = 3 * Ks * ep / (3 * Ks + 4 * Gm))
    (ebsym : bsym = 4 * Gm * ep / (3 * Ks + 4 * Gm)) :
    asym + bsym = ep := by
  subst ebsym easym
  field_simp

/-- The expansion asym and the contraction bsym satisfy the balance of radial stress at the joint, 3·Ks·bsym = 4·Gm·asym. -/
theorem radial_stress_balance_at_joint (Ks Gm ep asym bsym : ℝ) (hKs : 0 < Ks) (hGm : 0 < Gm) (hep : 0 < ep)
    (easym : asym = 3 * Ks * ep / (3 * Ks + 4 * Gm))
    (ebsym : bsym = 4 * Gm * ep / (3 * Ks + 4 * Gm)) :
    3 * Ks * bsym = 4 * Gm * asym := by
  subst ebsym easym
  ring

/-- The matrix energy 8π·Gm·r³·asym² and the sphere energy 6π·Ks·r³·bsym² add up to the stored energy Esym = 24π·Ks·Gm·r³·ep²/(3·Ks + 4·Gm). -/
theorem matrix_energy_add_sphere_energy_eq_stored_energy (Ks Gm r ep Esym asym bsym : ℝ) (hKs : 0 < Ks) (hGm : 0 < Gm) (hr : 0 < r) (hep : 0 < ep)
    (eEsym : Esym = 24 * π * Ks * Gm * r ^ 3 * ep ^ 2 / (3 * Ks + 4 * Gm))
    (easym : asym = 3 * Ks * ep / (3 * Ks + 4 * Gm))
    (ebsym : bsym = 4 * Gm * ep / (3 * Ks + 4 * Gm)) :
    8 * π * Gm * r ^ 3 * asym ^ 2 + 6 * π * Ks * r ^ 3 * bsym ^ 2 = Esym := by
  subst ebsym easym eEsym
  field_simp
  ring

/-- Replacing the misfit ep by −ep in the formula for the stored energy, with r, Ks and Gm fixed, gives the same energy. -/
theorem stored_energy_unchanged_by_misfit_sign_reversal (Ks Gm r ep Esym : ℝ) (hKs : 0 < Ks) (hGm : 0 < Gm) (hr : 0 < r) (hep : 0 < ep)
    (eEsym : Esym = 24 * π * Ks * Gm * r ^ 3 * ep ^ 2 / (3 * Ks + 4 * Gm)) :
    24 * π * Ks * Gm * r ^ 3 * (-ep) ^ 2 / (3 * Ks + 4 * Gm) = Esym := by
  subst eEsym
  ring

/-- The share of the stored energy that sits in the sphere is 4·Gm/(3·Ks + 4·Gm). -/
theorem sphere_share_of_stored_energy (Ks Gm r ep Esym bsym : ℝ) (hKs : 0 < Ks) (hGm : 0 < Gm) (hr : 0 < r) (hep : 0 < ep)
    (eEsym : Esym = 24 * π * Ks * Gm * r ^ 3 * ep ^ 2 / (3 * Ks + 4 * Gm))
    (ebsym : bsym = 4 * Gm * ep / (3 * Ks + 4 * Gm)) :
    6 * π * Ks * r ^ 3 * bsym ^ 2 / Esym = 4 * Gm / (3 * Ks + 4 * Gm) := by
  subst ebsym eEsym
  field_simp
  ring

end ElasticEnergyOfAMisfittingSphere
